import Mathlib

/-!
# Kekulé structures of naphthalene with unequal exchange couplings

Naphthalene's π electrons are described by the covalent Kekulé structures A (pairing the central bond), B and C, neglecting orbital overlap. Neighbouring atoms have exchange constant Js·k, where Js is benzene's value. Numbering around the perimeter, k is p, q, s, t for bonds 1–2, 2–3, 4–5, 5–10 (central) and their mirror images. With G = −Σk σᵢ·σⱼ/3 (σ: Pauli matrices) and structure overlaps S, the coefficients c obey (G−yS)c = 0. GBB and GBC are matrix elements of G, and ⟨B|C⟩ = 1/16. Put uu = q+2s, vv = 2p+t, d = (vv−uu)/uu and z = y−(4p+t). The symmetric state is A+r(B+C).

A bond stretched by x relative to benzene is assumed to have k = 1−x/Lk, with Lk a length, and a spring of force constant fk. Its pairing ⟨−σᵢ·σⱼ/3⟩ is gg; that of a benzene bond is gr.
-/

open Real

namespace KekulStructuresOfNaphthaleneWithUnequal

/-- Insert z/uu = r/(2 + r), from the variational equation for A, into the equation for B, 1/4 + r(1/8 − d) = (z/uu)(1/4 + 17r/16). For positive r and d, the right side minus the left side, multiplied by 16(2 + r), equals 15r² − 4r − 8 + 16d·r(r + 2). -/
theorem symmetric_state_equation_reduces_to_quadratic (r d : ℝ) (hr : 0 < r) (hd : 0 < d) :
    16 * (r * (1 / 4 + 17 * r / 16) - (1 / 4 + r * (1 / 8 - d)) * (2 + r)) = 15 * r ^ 2 - 4 * r - 8 + 16 * d * r * (r + 2) := by
  ring

/-- Take the bond energy fk(x − x₀)²/2 + Js(1 − x/Lk)(1/2 − 3gg/2), with the spring's rest position x₀ = −Js(1/2 − 3gr/2)/(fk·Lk). For positive x, Js, fk, Lk, gg and gr, its derivative with respect to x at fixed pairing gg is fk[x + λ·Lk(gg − gr)], where λ = 3Js/(2fk·Lk²). -/
theorem derivative_of_bond_energy_with_respect_to_stretch (x Js fk Lk gg gr : ℝ) (hx : 0 < x) (hJs : 0 < Js) (hfk : 0 < fk) (hLk : 0 < Lk)
    (hgg : 0 < gg) (hgr : 0 < gr) :
    deriv (fun x ↦ fk * (x - (-Js) * (1 / 2 - 3 * gr / 2) / (fk * Lk)) ^ 2 / 2 + Js * (1 - x / Lk) * (1 / 2 - 3 * gg / 2)) x = fk * (x + 3 * Js / (2 * fk * Lk ^ 2) * Lk * (gg - gr)) := by
  have hder : HasDerivAt (fun x ↦ fk * (x - (-Js) * (1 / 2 - 3 * gr / 2) / (fk * Lk)) ^ 2 / 2 + Js * (1 - x / Lk) * (1 / 2 - 3 * gg / 2)) _ x :=
    (((((hasDerivAt_id' _).sub_const ((-Js) * (1 / 2 - 3 * gr / 2) / (fk * Lk))).fun_pow 2).const_mul fk).div_const 2).fun_add (((((hasDerivAt_id' _).div_const Lk).const_sub 1).const_mul Js).mul_const (1 / 2 - 3 * gg / 2))
  rw [hder.deriv]
  grind

end KekulStructuresOfNaphthaleneWithUnequal
